import Mathlib

/-!
# Thermal weights and the Kramers–Kronig relation for a cubically coupled mode

A harmonic mode is coupled to two partner modes of frequencies ω₁ < ω₂ by a cubic term g A₀A₁A₂, where Aᵢ = aᵢ + aᵢ†. Its self-energy Δ − iΓ is taken to second order in g. The partners are in thermal equilibrium at temperature T: x1 = ħω₁/(k_B T), x2 = ħω₂/(k_B T), and their mean occupations are n₁ = 1/(exp x1 − 1) and n₂ = 1/(exp x2 − 1).

The self-energy has a sum channel at v = ω₂ + ω₁ and a difference channel at v = ω₂ − ω₁. For either one, u is the angular frequency at which the shift Δ is evaluated, and w = g²N/ħ², with N = 1 + n₁ + n₂ for the sum and N = n₁ − n₂ for the difference. At positive frequencies ω the channel contributes π w δ(ω − v) to the damping Γ.
-/

open Real

namespace ThermalWeightsAndTheKramersKronig

/-- The weight (n₁ + 1)(n₂ + 1) for creating one quantum in each partner mode, multiplied by 1 − exp(−x1 − x2), equals 1 + n₁ + n₂. -/
theorem sum_channel_net_thermal_weight (x1 x2 : ℝ) (hx1 : 0 < x1) (hx2 : 0 < x2) (hne : exp x1 - 1 ≠ 0) (hne1 : exp x2 - 1 ≠ 0) :
    (1 / (exp x1 - 1) + 1) * (1 / (exp x2 - 1) + 1) * (1 - exp ((-x1) - x2)) = 1 + 1 / (exp x1 - 1) + 1 / (exp x2 - 1) := by
  simp only [Real.exp_add, Real.exp_sub, Real.exp_neg]
  field_simp
  ring

/-- The weight n₁(n₂ + 1) for moving one quantum from partner mode 1 to partner mode 2, multiplied by 1 − exp(x1 − x2), equals n₁ − n₂. -/
theorem difference_channel_net_thermal_weight (x1 x2 : ℝ) (hx1 : 0 < x1) (hx2 : 0 < x2) (hne : exp x2 - 1 ≠ 0) (hne1 : exp x1 - 1 ≠ 0) :
    (1 / (exp x2 - 1) + 1) * (1 / (exp x1 - 1)) * (1 - exp (x1 - x2)) = 1 / (exp x1 - 1) - 1 / (exp x2 - 1) := by
  simp only [Real.exp_add, Real.exp_sub, Real.exp_neg]
  field_simp
  ring

/-- For a single channel at v ≠ u, the Kramers–Kronig term of a sharp damping line of strength π w equals the channel's shift −w[1/(v − u) + 1/(v + u)]. -/
theorem kramers_kronig_term_eq_channel_shift (u v w : ℝ) (hu : 0 < u) (hv : 0 < v) (hw : 0 < w) (hne : u ^ 2 - v ^ 2 ≠ 0)
    (hne1 : v - u ≠ 0) :
    2 / π * v * (π * w) / (u ^ 2 - v ^ 2) = (-w) * (1 / (v - u) + 1 / (v + u)) := by
  field_simp
  ring

end ThermalWeightsAndTheKramersKronig
